import Mathlib

/-!
# Temperature gradient and Kirchhoff variable in a radiating crystal pulled from its melt

A long, opaque cylindrical crystal of radius Rs grows steadily from its melt. Its flat interface is at the melting temperature Ts (temperatures are absolute). The crystal conducts heat with conductivity ks·Ts/t at temperature t, so ks is the conductivity at Ts. Its side radiates the flux sg·es·t⁴ to cold surroundings, where sg is the Stefan–Boltzmann constant and es the emissivity. Advected sensible heat is neglected.

For a thin crystal, with uniform temperature over each cross-section, the temperature at height z above the interface is Ts/√(1 + 2z/lsym), with thermal length lsym = √(ks·Rs/(sg·es·Ts³)). This profile is taken as given.

For a thick crystal one uses the Kirchhoff variable u = ks·Ts·log(t/Ts), the integral of the conductivity from Ts to t. The temperature corresponding to u is Tu = Ts·exp(u/(ks·Ts)). The quantities ks, Ts, Rs, es, sg and t are positive.
-/

open Real

namespace TemperatureGradientAndKirchhoffVariableIn

/-- For the thin-crystal temperature profile, minus the derivative of the temperature with respect to the height z at the interface z = 0 equals Ts/lsym, the melting temperature divided by the thermal length. -/
theorem interface_temperature_gradient (ks Ts Rs es sg lsym : ℝ) (hks : 0 < ks) (hTs : 0 < Ts) (hRs : 0 < Rs) (hes : 0 < es)
    (hsg : 0 < sg) (hne : √(1 + 2 * 0 / √(ks * Rs / (sg * es * Ts ^ 3))) ≠ 0)
    (elsym : lsym = √(ks * Rs / (sg * es * Ts ^ 3))) :
    -deriv (fun z ↦ Ts / √(1 + 2 * z / √(ks * Rs / (sg * es * Ts ^ 3)))) 0 = Ts / lsym := by
  subst elsym
  have hder : HasDerivAt (fun z ↦ Ts / √(1 + 2 * z / √(ks * Rs / (sg * es * Ts ^ 3)))) _ 0 :=
    (hasDerivAt_const _ Ts).fun_div (((((hasDerivAt_id' _).const_mul 2).div_const (√(ks * Rs / (sg * es * Ts ^ 3)))).const_add 1).sqrt (by positivity)) (by positivity)
  rw [hder.deriv]
  simp
  ring

/-- The derivative of the Kirchhoff variable ks·Ts·log(t/Ts) with respect to the temperature t equals the conductivity ks·Ts/t. -/
theorem kirchhoff_variable_deriv_eq_conductivity (t ks Ts : ℝ) (ht : 0 < t) (hks : 0 < ks) (hTs : 0 < Ts) :
    deriv (fun t ↦ ks * Ts * log (t / Ts)) t = ks * Ts / t := by
  have hder : HasDerivAt (fun t ↦ ks * Ts * log (t / Ts)) _ t :=
    (((hasDerivAt_id' _).div_const Ts).log (by positivity)).const_mul (ks * Ts)
  rw [hder.deriv]
  field_simp

/-- With the temperature Tu regarded as a function of the Kirchhoff variable u, the derivative of sg·es·ks·Ts·Tu⁴/4 with respect to u equals the radiated flux sg·es·Tu⁴. -/
theorem radiation_potential_deriv_eq_radiated_flux (ks Ts es sg u Tu : ℝ) (hks : 0 < ks) (hTs : 0 < Ts) (hes : 0 < es) (hsg : 0 < sg)
    (eTu : Tu = Ts * exp (u / (ks * Ts))) :
    deriv (fun u ↦ sg * es * ks * Ts * (Ts * exp (u / (ks * Ts))) ^ 4 / 4) u = sg * es * Tu ^ 4 := by
  subst eTu
  have hder : HasDerivAt (fun u ↦ sg * es * ks * Ts * (Ts * exp (u / (ks * Ts))) ^ 4 / 4) _ u :=
    (((((hasDerivAt_id' _).div_const (ks * Ts)).exp.const_mul Ts).fun_pow 4).const_mul (sg * es * ks * Ts)).div_const 4
  rw [hder.deriv]
  field_simp
  ring

end TemperatureGradientAndKirchhoffVariableIn
